import Mathlib

/-!
# Gravity sag of a circular wafer simply supported at its rim

A horizontal, homogeneous, isotropic wafer of radius Rs, thickness ts, density rhos, Young's modulus Es and Poisson ratio nus rests on a ring at its rim, under gravitational acceleration gs. Linear Kirchhoff plate theory is assumed. The weight per area is qs = rhos·gs·ts and the bending stiffness is Ds = Es·ts³/(12(1 − nus²)).

With r the distance from the centre and s = r/Rs, the downward deflection is written w = asol·(1 − s²) + bsol·(1 − s²)², a bowl part plus a clamped-rim part. Minimising the potential energy gives the amplitudes asol = qs·Rs⁴/(16(1 + nus)·Ds) and bsol = qs·Rs⁴/(64·Ds), which the theorems take as given. The centre sag is asol + bsol. The radial and hoop curvatures are k1 = −w″ and k2 = −w′/r, with primes denoting d/dr. All variables, including nus, s, k1 and k2, are taken positive.
-/

open Real

namespace GravitySagOfACircularWafer

/-- The bowl and clamped-rim amplitudes add up to the centre sag (5 + nus)/(1 + nus) · qs·Rs⁴/(64·Ds). -/
theorem centre_sag_from_load_and_stiffness (Rs Ds qs nus asol bsol : ℝ) (hRs : 0 < Rs) (hDs : 0 < Ds) (hqs : 0 < qs)
    (hnus : 0 < nus) (easol : asol = qs * Rs ^ 4 / (16 * (1 + nus) * Ds))
    (ebsol : bsol = qs * Rs ^ 4 / (64 * Ds)) :
    asol + bsol = (5 + nus) / (1 + nus) * qs * Rs ^ 4 / (64 * Ds) := by
  subst ebsol easol
  field_simp
  ring

/-- With the weight per area and a nonzero bending stiffness written in terms of material constants and thickness, the two amplitudes add up to 3·rhos·gs·(1 − nus)(5 + nus)·Rs⁴/(16·Es·ts²). -/
theorem centre_sag_from_material_constants (Rs Es ts rhos gs nus : ℝ) (hRs : 0 < Rs) (hEs : 0 < Es) (hts : 0 < ts)
    (hrhos : 0 < rhos) (hgs : 0 < gs) (hnus : 0 < nus)
    (hne : 16 * (1 + nus) * (Es * ts ^ 3 / (12 * (1 - nus ^ 2))) ≠ 0)
    (hne1 : 12 * (1 - nus ^ 2) ≠ 0) (hne2 : 64 * (Es * ts ^ 3 / (12 * (1 - nus ^ 2))) ≠ 0) :
    rhos * gs * ts * Rs ^ 4 / (16 * (1 + nus) * (Es * ts ^ 3 / (12 * (1 - nus ^ 2)))) + rhos * gs * ts * Rs ^ 4 / (64 * (Es * ts ^ 3 / (12 * (1 - nus ^ 2)))) = 3 * rhos * gs * (1 - nus) * (5 + nus) * Rs ^ 4 / (16 * Es * ts ^ 2) := by
  field_simp
  ring

/-- The sum of the bowl and clamped-rim parts of the deflection equals the centre sag times (1 − s²)(1 − s²·(1 + nus)/(5 + nus)). -/
theorem deflection_profile_factorisation (s Rs Ds qs nus asol bsol : ℝ) (hs : 0 < s) (hRs : 0 < Rs) (hDs : 0 < Ds) (hqs : 0 < qs)
    (hnus : 0 < nus) (easol : asol = qs * Rs ^ 4 / (16 * (1 + nus) * Ds))
    (ebsol : bsol = qs * Rs ^ 4 / (64 * Ds)) :
    asol * (1 - s ^ 2) + bsol * (1 - s ^ 2) ^ 2 = (asol + bsol) * (1 - s ^ 2) * (1 - (1 + nus) / (5 + nus) * s ^ 2) := by
  subst ebsol easol
  field_simp
  ring

/-- The bowl part contributes the fraction 4/(5 + nus) of the centre sag. -/
theorem bowl_share_of_centre_sag (Rs Ds qs nus asol bsol : ℝ) (hRs : 0 < Rs) (hDs : 0 < Ds) (hqs : 0 < qs)
    (hnus : 0 < nus) (easol : asol = qs * Rs ^ 4 / (16 * (1 + nus) * Ds))
    (ebsol : bsol = qs * Rs ^ 4 / (64 * Ds)) :
    asol / (asol + bsol) = 4 / (5 + nus) := by
  subst ebsol easol
  field_simp
  ring

/-- The clamped-rim part contributes the fraction (1 + nus)/(5 + nus) of the centre sag. -/
theorem clamped_rim_share_of_centre_sag (Rs Ds qs nus asol bsol : ℝ) (hRs : 0 < Rs) (hDs : 0 < Ds) (hqs : 0 < qs)
    (hnus : 0 < nus) (easol : asol = qs * Rs ^ 4 / (16 * (1 + nus) * Ds))
    (ebsol : bsol = qs * Rs ^ 4 / (64 * Ds)) :
    bsol / (asol + bsol) = (1 + nus) / (5 + nus) := by
  subst ebsol easol
  field_simp
  ring

/-- For positive curvatures, the quadratic form k1² + k2² + 2·nus·k1·k2 in the bending energy equals the square of their sum weighted by (1 + nus)/2 plus the square of their difference weighted by (1 − nus)/2. -/
theorem bending_energy_form_as_weighted_squares (k1 k2 nus : ℝ) (hk1 : 0 < k1) (hk2 : 0 < k2) (hnus : 0 < nus) :
    k1 ^ 2 + k2 ^ 2 + 2 * nus * k1 * k2 = (1 + nus) / 2 * (k1 + k2) ^ 2 + (1 - nus) / 2 * (k1 - k2) ^ 2 := by
  ring

end GravitySagOfACircularWafer
